import Mathlib

/-!
# Ambipolar diffusion and ionisation in a positive column

In a quasineutral positive column, electrons and singly charged ions of common density n diffuse to an insulating wall. De and Di are their diffusion coefficients, ue and ui their mobilities. With r the distance from the axis, G = −dn/dr > 0 is the rate at which the density falls outward. Fluxes and the radial field are counted positive towards the axis. Equal electron and ion fluxes require n times the field to be −(De − Di)/(ue + ui) · G; this value is inserted in the drift terms.

The electron temperature t, the gas temperature g and the ionisation energy a are all in volts. The ionisation frequency is taken as proportional to exp(−a/t), and the ambipolar diffusion coefficient as proportional to t + g, by the Einstein relations with fixed mobilities. The constant factors are omitted.
-/

open Real

namespace AmbipolarDiffusionAndIonisationInA

/-- With the field of equal fluxes inserted, the diffusion and drift of the electrons add up to the flux −Da · G, where Da = (ui · De + ue · Di)/(ue + ui). -/
theorem electron_flux_eq_ambipolar_flux (De Di ue ui G : ℝ) (hDe : 0 < De) (hDi : 0 < Di) (hue : 0 < ue) (hui : 0 < ui)
    (hG : 0 < G) :
    (-De) * G + ue * (De - Di) / (ue + ui) * G = (-(ui * De + ue * Di)) / (ue + ui) * G := by
  field_simp
  ring

/-- With the same field inserted, the diffusion and drift of the ions add up to the flux −Da · G, where Da = (ui · De + ue · Di)/(ue + ui). -/
theorem ion_flux_eq_ambipolar_flux (De Di ue ui G : ℝ) (hDe : 0 < De) (hDi : 0 < Di) (hue : 0 < ue) (hui : 0 < ui)
    (hG : 0 < G) :
    (-Di) * G - ui * (De - Di) / (ue + ui) * G = (-(ui * De + ue * Di)) / (ue + ui) * G := by
  field_simp
  ring

/-- The derivative of ln[exp(−a/t)/(t + g)] with respect to the electron temperature t is a/t² − 1/(t + g). -/
theorem deriv_log_ionisation_diffusion_ratio (t g a : ℝ) (ht : 0 < t) (hg : 0 < g) (ha : 0 < a) :
    deriv (fun t ↦ log (exp ((-a) / t) / (t + g))) t = a / t ^ 2 - 1 / (t + g) := by
  have hder : HasDerivAt (fun t ↦ log (exp ((-a) / t) / (t + g))) _ t :=
    (((hasDerivAt_const _ (-a)).fun_div (hasDerivAt_id' _) (by positivity)).exp.fun_div ((hasDerivAt_id' _).add_const g) (by positivity)).log (by positivity)
  rw [hder.deriv]
  field_simp
  ring

end AmbipolarDiffusionAndIonisationInA
